import Mathlib

/-!
# Diffusion-limited resolution of a parallel-plate mobility analyzer

A mobility analyzer has parallel plates with gap hs, voltage Vs, uniform field and plug gas flow of speed Us; narrow slits on opposite plates lie Ls apart along the flow. A particle of charge qs and mobility Zs drifts across at speed ws = Zs·Vs/hs, in time ts = hs/ws. The flow speed selecting it is Usel = Zs·Vs·Ls/hs². Diffusion is isotropic with coefficient Ds = Zs·kTs/qs, where kTs is Boltzmann's constant times temperature; es = kTs/(qs·Vs).

Taken as given: the landing time has mean ts and variance 2·Ds·hs/ws³; the landing-point variance is this variance times the squared flow speed, plus the axial diffusion term 2·Ds·ts; for small diffusion, the relative variance of transmitted mobility is the selected particle's landing-point variance divided by Ls². That relative variance is relvar at given voltage, and relflow at given Us with the voltage retuned to Us·hs²/(Zs·Ls).
-/

open Real

namespace DiffusionLimitedResolutionOfAParallel

/-- At the flow speed Usel, the distance the particle is carried along the flow during the crossing time equals the slit distance Ls. -/
theorem selecting_flow_carries_particle_to_slit (hs Ls Zs Vs Usel ws ts : ℝ) (hhs : 0 < hs) (hLs : 0 < Ls) (hZs : 0 < Zs) (hVs : 0 < Vs)
    (eUsel : Usel = Zs * Vs * Ls / hs ^ 2) (ews : ws = Zs * Vs / hs) (ets : ts = hs / ws) :
    Usel * ts = Ls := by
  subst ets ews eUsel
  field_simp

/-- With the Einstein relation, the diffusion coefficient divided by the product of drift speed and gap equals es, the ratio of thermal to electrical energy. -/
theorem diffusion_to_drift_ratio_eq_energy_ratio (hs Zs Vs kTs qs Ds es ws : ℝ) (hhs : 0 < hs) (hZs : 0 < Zs) (hVs : 0 < Vs)
    (hkTs : 0 < kTs) (hqs : 0 < qs) (eDs : Ds = Zs * kTs / qs) (ees : es = kTs / (qs * Vs))
    (ews : ws = Zs * Vs / hs) :
    Ds / (ws * hs) = es := by
  subst ews ees eDs
  field_simp

/-- The diffusion coefficient times the crossing time equals es·hs², which does not contain the mobility. -/
theorem diffusion_times_crossing_time_eq_energy_ratio_times_gap_sq (hs Zs Vs kTs qs Ds es ws ts : ℝ) (hhs : 0 < hs) (hZs : 0 < Zs) (hVs : 0 < Vs)
    (hkTs : 0 < kTs) (hqs : 0 < qs) (eDs : Ds = Zs * kTs / qs) (ees : es = kTs / (qs * Vs))
    (ews : ws = Zs * Vs / hs) (ets : ts = hs / ws) :
    Ds * ts = es * hs ^ 2 := by
  subst ets ews ees eDs
  field_simp

/-- The landing-time variance 2·Ds·hs/ws³ equals 2·es times the squared crossing time. -/
theorem landing_time_variance_in_terms_of_energy_ratio (hs Zs Vs kTs qs Ds es ws ts : ℝ) (hhs : 0 < hs) (hZs : 0 < Zs) (hVs : 0 < Vs)
    (hkTs : 0 < kTs) (hqs : 0 < qs) (eDs : Ds = Zs * kTs / qs) (ees : es = kTs / (qs * Vs))
    (ews : ws = Zs * Vs / hs) (ets : ts = hs / ws) :
    2 * Ds * hs / ws ^ 3 = 2 * es * ts ^ 2 := by
  subst ets ews ees eDs
  field_simp

/-- At flow speed Us, the contributions of the landing-time spread and of axial diffusion to the landing-point variance add up to 2·es·((Us·ts)² + hs²), where Us·ts is the mean landing point. -/
theorem landing_point_variance_with_axial_diffusion (hs Us Zs Vs kTs qs Ds es ws ts : ℝ) (hhs : 0 < hs) (hUs : 0 < Us) (hZs : 0 < Zs)
    (hVs : 0 < Vs) (hkTs : 0 < kTs) (hqs : 0 < qs) (eDs : Ds = Zs * kTs / qs)
    (ees : es = kTs / (qs * Vs)) (ews : ws = Zs * Vs / hs) (ets : ts = hs / ws) :
    Us ^ 2 * 2 * Ds * hs / ws ^ 3 + 2 * Ds * ts = 2 * es * ((Us * ts) ^ 2 + hs ^ 2) := by
  subst ets ews ees eDs
  field_simp

/-- At the selecting flow speed, the contribution of the landing-time spread alone to the landing-point variance, divided by Ls², equals 2·kTs/(qs·Vs). -/
theorem landing_time_contribution_to_relative_variance (hs Ls Zs Vs kTs qs Ds Usel ws : ℝ) (hhs : 0 < hs) (hLs : 0 < Ls) (hZs : 0 < Zs)
    (hVs : 0 < Vs) (hkTs : 0 < kTs) (hqs : 0 < qs) (eDs : Ds = Zs * kTs / qs)
    (eUsel : Usel = Zs * Vs * Ls / hs ^ 2) (ews : ws = Zs * Vs / hs) :
    Usel ^ 2 * (2 * Ds * hs / ws ^ 3) / Ls ^ 2 = 2 * kTs / (qs * Vs) := by
  subst ews eUsel eDs
  field_simp

/-- At the selecting flow speed, the ratio of the axial diffusion term to the contribution of the landing-time spread in the landing-point variance is hs²/Ls². -/
theorem axial_to_landing_time_contribution_ratio (hs Ls Zs Vs kTs qs Ds Usel ws ts : ℝ) (hhs : 0 < hs) (hLs : 0 < Ls) (hZs : 0 < Zs)
    (hVs : 0 < Vs) (hkTs : 0 < kTs) (hqs : 0 < qs) (eDs : Ds = Zs * kTs / qs)
    (eUsel : Usel = Zs * Vs * Ls / hs ^ 2) (ews : ws = Zs * Vs / hs) (ets : ts = hs / ws) :
    2 * Ds * ts / (Usel ^ 2 * 2 * Ds * hs / ws ^ 3) = hs ^ 2 / Ls ^ 2 := by
  subst ets ews eUsel eDs
  field_simp

/-- With axial diffusion included, the relative variance of transmitted mobility equals 2·kTs/(qs·Vs) times the geometric factor 1 + hs²/Ls². -/
theorem relative_mobility_variance_at_given_voltage (hs Ls Zs Vs kTs qs Ds Usel ws ts relvar : ℝ) (hhs : 0 < hs) (hLs : 0 < Ls)
    (hZs : 0 < Zs) (hVs : 0 < Vs) (hkTs : 0 < kTs) (hqs : 0 < qs) (eDs : Ds = Zs * kTs / qs)
    (eUsel : Usel = Zs * Vs * Ls / hs ^ 2) (ews : ws = Zs * Vs / hs) (ets : ts = hs / ws)
    (erelvar : relvar = (Usel ^ 2 * 2 * Ds * hs / ws ^ 3 + 2 * Ds * ts) / Ls ^ 2) :
    relvar = 2 * kTs / (qs * Vs) * (1 + hs ^ 2 / Ls ^ 2) := by
  subst erelvar ets ews eUsel eDs
  field_simp

/-- At flow speed Us, with the voltage tuned to select the particle, the relative variance of transmitted mobility equals (2/Pe)·(Ls/hs + hs/Ls), where Pe = Us·hs/Ds is the Péclet number. -/
theorem relative_mobility_variance_at_given_flow (hs Ls Us Zs kTs qs Ds relflow : ℝ) (hhs : 0 < hs) (hLs : 0 < Ls) (hUs : 0 < Us)
    (hZs : 0 < Zs) (hkTs : 0 < kTs) (hqs : 0 < qs) (eDs : Ds = Zs * kTs / qs)
    (erelflow : relflow = ((Zs * (Us * hs ^ 2 / (Zs * Ls)) * Ls / hs ^ 2) ^ 2 * 2 * (Zs * kTs / qs) * hs / (Zs * (Us * hs ^ 2 / (Zs * Ls)) / hs) ^ 3 + 2 * (Zs * kTs / qs) * (hs / (Zs * (Us * hs ^ 2 / (Zs * Ls)) / hs))) / Ls ^ 2) :
    relflow = 2 * Ds / (Us * hs) * (Ls / hs + hs / Ls) := by
  subst erelflow eDs
  field_simp

/-- When the slit distance equals the gap and the voltage is tuned to select the particle at flow speed Us, the relative variance of transmitted mobility equals 4·Ds/(Us·hs), that is, 4 divided by the Péclet number. -/
theorem relative_mobility_variance_at_length_equal_to_gap (hs Us Zs kTs qs Ds : ℝ) (hhs : 0 < hs) (hUs : 0 < Us) (hZs : 0 < Zs) (hkTs : 0 < kTs)
    (hqs : 0 < qs) (eDs : Ds = Zs * kTs / qs) :
    ((Zs * (Us * hs ^ 2 / (Zs * hs)) * hs / hs ^ 2) ^ 2 * 2 * (Zs * kTs / qs) * hs / (Zs * (Us * hs ^ 2 / (Zs * hs)) / hs) ^ 3 + 2 * (Zs * kTs / qs) * (hs / (Zs * (Us * hs ^ 2 / (Zs * hs)) / hs))) / hs ^ 2 = 4 * Ds / (Us * hs) := by
  subst eDs
  field_simp
  ring

end DiffusionLimitedResolutionOfAParallel
